import Mathlib

/-!
# Three-phase region of a butterfly Landau model for a ternary fluid

A CO₂–methanol–water-type fluid near a tricritical point is modelled by the Landau potential ψ = x⁶+a₄x⁴+a₃x³+a₂x²+a₁x, whose global minima are the equilibrium phases. Density increases linearly with the order parameter x. The model assumes a₄ = −λ(Tₜ−T) and a₃ = −κ(p−pₘ), with positive constants λ and κ, temperature T, tricritical temperature Tₜ, pressure p, and pₘ the centre of the three-phase pressure window.

Three equally deep minima make ψ−ψₘᵢₙ the square of the cubic q = x³−3r²x−2r³u. Here r = √(λ(Tₜ−T)/6) sets the scale of the roots, and u = κ(p−pₘ)/(4r³) is the reduced pressure. Three phases coexist for |u| < 1; the edges u = ±1 are critical end points. In the last theorem, a is Tₜ−T and b is λ, so r = √(ba/6), and the derivative is taken with respect to a.
-/

open Real

namespace ThreePhaseRegionOfAButterfly

/-- For positive x and r, the square of the cubic q equals the Landau potential with a₄ = −6r², a₃ = −4r³u, a₂ = 9r⁴ and a₁ = 12r⁵u, plus the constant 4r⁶u². -/
theorem coexistence_cubic_squared_expansion (x r u : ℝ) (hx : 0 < x) (hr : 0 < r) :
    (x ^ 3 - 3 * r ^ 2 * x - 2 * r ^ 3 * u) ^ 2 = x ^ 6 - 6 * r ^ 2 * x ^ 4 - 4 * r ^ 3 * u * x ^ 3 + 9 * r ^ 4 * x ^ 2 + 12 * r ^ 5 * u * x + 4 * r ^ 6 * u ^ 2 := by
  ring

/-- At the upper edge of the pressure window, u = 1, the cubic q equals (x + r)²(x − 2r) for positive x and r. -/
theorem cubic_factorization_at_upper_pressure_edge (x r : ℝ) (hx : 0 < x) (hr : 0 < r) :
    x ^ 3 - 3 * r ^ 2 * x - 2 * r ^ 3 = (x + r) ^ 2 * (x - 2 * r) := by
  ring

/-- At the lower edge of the pressure window, u = −1, the cubic q equals (x − r)²(x + 2r) for positive x and r. -/
theorem cubic_factorization_at_lower_pressure_edge (x r : ℝ) (hx : 0 < x) (hr : 0 < r) :
    x ^ 3 - 3 * r ^ 2 * x + 2 * r ^ 3 = (x - r) ^ 2 * (x + 2 * r) := by
  ring

/-- Below the tricritical temperature and for b = λ > 0, the root scale r = √(ba/6) has the logarithmic derivative a·d(ln r)/da = 1/2 with respect to the temperature distance a = Tₜ − T. -/
theorem root_scale_temperature_exponent_eq_half (a b : ℝ) (ha : 0 < a) (hb : 0 < b) :
    a * deriv (fun a ↦ log (√(b * a / 6))) a = 1 / 2 := by
  have hder : HasDerivAt (fun a ↦ log (√(b * a / 6))) _ a :=
    ((((hasDerivAt_id' _).const_mul b).div_const 6).sqrt (by positivity)).log (by positivity)
  rw [hder.deriv]
  field_simp
  rw [Real.sq_sqrt (by positivity)]
  ring

end ThreePhaseRegionOfAButterfly
